import Mathlib

/-!
# Coherency energy and biaxial moduli of a composition-modulated SiGe film

A coherent SiGe film carries a small planar composition modulation. All layers share one in-plane lattice parameter, the normal stress vanishes, and linear elasticity holds.

In the first theorem, u1 is the deviation of the Ge fraction x from its mean, bs is the constant mismatch coefficient η = d ln a/dx (a is the relaxed lattice parameter), es is the in-plane strain of the mean composition (positive in tension), and ys is the constant biaxial modulus. To first order a layer has in-plane strain es − bs·u1, and its elastic energy density is ys·(es − bs·u1)².

In the second theorem, p1, p2 and p3 are the cubic elastic constants C₁₁, C₁₂ and C₄₄. With B = C₁₁ + 2C₁₂, the biaxial moduli of (001) and (111) layers are taken as Y₀₀₁ = C₁₁ + C₁₂ − 2C₁₂²/C₁₁ and Y₁₁₁ = 6C₄₄B/(B + 4C₄₄).
-/

open Real

namespace CoherencyEnergyAndBiaxialModuliOf

/-- For positive biaxial modulus ys and mismatch coefficient bs, the derivative of the elastic energy density with respect to the composition deviation u1, taken at the mean composition u1 = 0, equals −2·bs·ys·es. -/
theorem elastic_energy_derivative_at_mean_composition (ys bs es : ℝ) (hys : 0 < ys) (hbs : 0 < bs) :
    deriv (fun u1 ↦ ys * (es - bs * u1) ^ 2) 0 = (-2) * bs * ys * es := by
  have hder : HasDerivAt (fun u1 ↦ ys * (es - bs * u1) ^ 2) _ 0 :=
    ((((hasDerivAt_id' _).const_mul bs).const_sub es).fun_pow 2).const_mul ys
  rw [hder.deriv]
  ring

/-- For positive elastic constants C₁₁, C₁₂ and C₄₄, the biaxial moduli of the (111) and (001) layers differ by Y₁₁₁ − Y₀₀₁ = B²·[2C₄₄ − (C₁₁ − C₁₂)]/[C₁₁·(B + 4C₄₄)], where B = C₁₁ + 2C₁₂. -/
theorem biaxial_modulus_difference_111_minus_001 (p1 p2 p3 : ℝ) (hp1 : 0 < p1) (hp2 : 0 < p2) (hp3 : 0 < p3) :
    6 * p3 * (p1 + 2 * p2) / (p1 + 2 * p2 + 4 * p3) - (p1 + p2 - 2 * p2 ^ 2 / p1) = (p1 + 2 * p2) ^ 2 * (2 * p3 - (p1 - p2)) / (p1 * (p1 + 2 * p2 + 4 * p3)) := by
  field_simp
  ring

end CoherencyEnergyAndBiaxialModuliOf
